import Mathlib

/-!
# Orbital relaxation in the Stark shift of a collective intersubband excitation

A doped quantum well in a static field F is modelled by its two lowest box states, with zero-field gap G₀, position operator z = ℓσx and Hartree energy (U/2)⟨σx⟩² per electron. The ground state has ⟨σz⟩ = cos θ and ⟨σx⟩ = −sin θ. Here th is the mixing angle θ, u = 2U/G₀ is the dimensionless interaction strength, and q = u cos³θ.

Exciting the collective mode of energy Ω changes the dipole by Δμ = −dΩ/dF = −2eℓD, where −e is the electron charge. The dimensionless D has an unrelaxed part D_T, taken at fixed orbitals, and an orbital-relaxation part D_Z, whose derivation uses the θ-derivative of the Hartree coupling U cos²θ. The symbols gT, gZ and gD stand for D_T/sin θ, D_Z/sin θ and D/sin θ; their closed forms in q are taken as hypotheses.
-/

open Real

namespace OrbitalRelaxationInTheStarkShift

/-- For positive θ and u, the Hartree coupling in units of G₀, u cos²θ/2, has derivative −u sin θ cos θ with respect to the mixing angle θ. -/
theorem hartree_coupling_deriv_mixing_angle (th u : ℝ) (hth : 0 < th) (hu : 0 < u) :
    deriv (fun th ↦ u * (cos th) ^ 2 / 2) th = (-u) * sin th * cos th := by
  have hder : HasDerivAt (fun th ↦ u * (cos th) ^ 2 / 2) _ th :=
    (((hasDerivAt_id' _).cos.fun_pow 2).const_mul u).div_const 2
  rw [hder.deriv]
  ring

/-- For q > 0, the unrelaxed dipole factor gT = (2 + q)/(2√(1 + q)) and the relaxation factor gZ = −q(4 + q)/(2(1 + q)^(3/2)) add up to the relaxed dipole factor gD = (2 − q)/(2(1 + q)^(3/2)). -/
theorem unrelaxed_plus_relaxation_eq_relaxed_dipole_factor (q gD gT gZ : ℝ) (hq : 0 < q) (egD : gD = (2 - q) / (2 * (√(1 + q)) ^ 3))
    (egT : gT = (2 + q) / (2 * √(1 + q))) (egZ : gZ = (-q) * (4 + q) / (2 * (√(1 + q)) ^ 3)) :
    gT + gZ = gD := by
  subst egZ egT egD
  field_simp
  rw [Real.sq_sqrt (by positivity)]
  ring

end OrbitalRelaxationInTheStarkShift
